import Mathlib

/-!
# Duality in two-dimensional two-phase conductors: stripes, coated disks and the Hall coefficient

A flat film consists of two isotropic phases with conductivities s1 and s2, and its fields and currents lie in the plane. Conduction is local and linear, and interfaces add no resistance. Two geometries occur: parallel stripes, and a medium filled with coated disks, each with a core of phase 1 and a shell of phase 2. p is the area fraction of phase 1. For the coated disks without magnetic field, se is the effective conductivity, sex is its value after s1 and s2 are exchanged, and core is the electric field in the core divided by the uniform field outside the disk.

In a weak perpendicular magnetic field, the effective Hall coefficient of an isotropic pattern is Rₑ = R₁ + f (R₂ − R₁), with f = (ρₑ² − ρ₁²)/(ρ₂² − ρ₁²). Here R₁ and R₂ are the Hall coefficients of the phases, ρ₁ = 1/s1 and ρ₂ = 1/s2 their resistivities, and ρₑ the effective resistivity.
-/

open Real

namespace DualityInTwoDimensionalTwoPhase

/-- For stripes, the effective conductivity along them times the effective conductivity across them after the phases are exchanged equals s1 · s2. -/
theorem stripes_along_times_exchanged_across_eq_product (s1 s2 p : ℝ) (hs1 : 0 < s1) (hs2 : 0 < s2) (hp : 0 < p)
    (hne : p / s2 + (1 - p) / s1 ≠ 0) :
    (p * s1 + (1 - p) * s2) * (1 / (p / s2 + (1 - p) / s1)) = s1 * s2 := by
  grind

/-- If the squared effective resistivity is ρ₁ρ₂, the fraction f in the Hall relation equals ρ₁/(ρ₁ + ρ₂). -/
theorem hall_fraction_of_geometric_mean_resistivity (s1 s2 : ℝ) (hs1 : 0 < s1) (hs2 : 0 < s2) (hne : 1 / s2 ^ 2 - 1 / s1 ^ 2 ≠ 0) :
    (1 / (s1 * s2) - 1 / s1 ^ 2) / (1 / s2 ^ 2 - 1 / s1 ^ 2) = 1 / s1 / (1 / s1 + 1 / s2) := by
  grind

/-- For the coated disks, the effective conductivity times its value after the two phase conductivities are exchanged equals s1 · s2. -/
theorem coated_disks_conductivity_times_exchanged_eq_product (s1 s2 p se sex : ℝ) (hs1 : 0 < s1) (hs2 : 0 < s2) (hp : 0 < p)
    (hne : (1 - p) * s1 + (1 + p) * s2 ≠ 0) (hne1 : (1 - p) * s2 + (1 + p) * s1 ≠ 0)
    (ese : se = s2 * ((1 + p) * s1 + (1 - p) * s2) / ((1 - p) * s1 + (1 + p) * s2))
    (esex : sex = s1 * ((1 + p) * s2 + (1 - p) * s1) / ((1 - p) * s2 + (1 + p) * s1)) :
    se * sex = s1 * s2 := by
  subst esex ese
  grind

/-- For the coated disks, the area fraction of the core times the square of its relative field equals (se² − s2²)/(s1² − s2²). -/
theorem coated_disks_core_fraction_times_field_sq (s1 s2 p core se : ℝ) (hs1 : 0 < s1) (hs2 : 0 < s2) (hp : 0 < p)
    (hne : (1 - p) * s1 + (1 + p) * s2 ≠ 0) (hne1 : s1 ^ 2 - s2 ^ 2 ≠ 0)
    (ecore : core = 2 * s2 / ((1 - p) * s1 + (1 + p) * s2))
    (ese : se = s2 * ((1 + p) * s1 + (1 - p) * s2) / ((1 - p) * s1 + (1 + p) * s2)) :
    p * core ^ 2 = (se ^ 2 - s2 ^ 2) / (s1 ^ 2 - s2 ^ 2) := by
  subst ese ecore
  grind

end DualityInTwoDimensionalTwoPhase
